import Mathlib

/-!
# Attosecond streaking: sweep rate, pulse duration and chirp, and travel-time shift

An XUV pulse releases an electron with momentum p0 at time t0 into a laser field of angular frequency w and vector potential A = −A0·sin(w·t0). In atomic units and the dipole approximation, nonrelativistic motion along the polarisation gives the final energy (p0 + A0·sin(w·t0))²/2.

Near zeros of A, the energy sweep is taken as linear, with rate ±sw, where sw = p0·A0·w. For a Gaussian XUV pulse with rms intensity duration sg and chirp bb (instantaneous-frequency slope), the spectral variances are sg²(bb ± sw)² at these zeros and sg²·bb² without laser, each plus a common term 1/(4·sg²).

In emission from a solid, u is the travel time to the surface and t + u the exit time, counted from the zero with rate +sw. The emission phase is x(t + u) − sw(t + u)²/2, where x is the final energy minus p0²/2.
-/

open Real

namespace AttosecondStreakingSweepRatePulseDuration

/-- For t0 > 0, the derivative of the final energy with respect to the release time is the final momentum p0 + A0·sin(w·t0) times the laser field at release, A0·w·cos(w·t0). -/
theorem final_energy_derivative_wrt_release_time (t0 p0 A0 w : ℝ) (ht0 : 0 < t0) (hp0 : 0 < p0) (hA0 : 0 < A0) (hw : 0 < w) :
    deriv (fun t0 ↦ (p0 + A0 * sin (w * t0)) ^ 2 / 2) t0 = (p0 + A0 * sin (w * t0)) * A0 * w * cos (w * t0) := by
  have hder : HasDerivAt (fun t0 ↦ (p0 + A0 * sin (w * t0)) ^ 2 / 2) _ t0 :=
    (((((hasDerivAt_id' _).const_mul w).sin.const_mul A0).const_add p0).fun_pow 2).div_const 2
  rw [hder.deriv]
  ring

/-- At t0 = 0, a zero of the vector potential, the final energy changes with the release time at the rate p0·A0·w. -/
theorem sweep_rate_at_zero_of_vector_potential (p0 A0 w : ℝ) (hp0 : 0 < p0) (hA0 : 0 < A0) (hw : 0 < w) :
    deriv (fun t0 ↦ (p0 + A0 * sin (w * t0)) ^ 2 / 2) 0 = p0 * A0 * w := by
  have hder : HasDerivAt (fun t0 ↦ (p0 + A0 * sin (w * t0)) ^ 2 / 2) _ 0 :=
    (((((hasDerivAt_id' _).const_mul w).sin.const_mul A0).const_add p0).fun_pow 2).div_const 2
  rw [hder.deriv]
  simp
  ring

/-- With the common term left out of each variance, the sum of the two streaked variances minus twice the laser-free variance, divided by 2·sw², equals the squared pulse duration sg². -/
theorem squared_duration_from_three_variances (sg sw bb : ℝ) (hsg : 0 < sg) (hsw : 0 < sw) :
    (sg ^ 2 * (bb + sw) ^ 2 + sg ^ 2 * (bb - sw) ^ 2 - 2 * sg ^ 2 * bb ^ 2) / (2 * sw ^ 2) = sg ^ 2 := by
  field_simp
  ring

/-- With the common term left out of each variance, the chirp bb equals sw/2 times the streaked variance at +sw minus that at −sw, divided by their sum minus twice the laser-free variance. This denominator is assumed nonzero. -/
theorem chirp_from_three_variances (sg sw bb : ℝ) (hsg : 0 < sg) (hsw : 0 < sw)
    (hne : sg ^ 2 * (bb + sw) ^ 2 + sg ^ 2 * (bb - sw) ^ 2 - 2 * sg ^ 2 * bb ^ 2 ≠ 0) :
    sw / 2 * (sg ^ 2 * (bb + sw) ^ 2 - sg ^ 2 * (bb - sw) ^ 2) / (sg ^ 2 * (bb + sw) ^ 2 + sg ^ 2 * (bb - sw) ^ 2 - 2 * sg ^ 2 * bb ^ 2) = bb := by
  grind

/-- For positive t, u and sw, the derivative with respect to t of the emission phase delayed by the travel time u is x − sw·u − sw·t. This is the undelayed expression x − sw·t with the energy offset x replaced by x − sw·u. -/
theorem travel_time_shifts_energy_offset_in_phase_derivative (t u sw x : ℝ) (ht : 0 < t) (hu : 0 < u) (hsw : 0 < sw) :
    deriv (fun t ↦ x * (t + u) - sw * (t + u) ^ 2 / 2) t = x - sw * u - sw * t := by
  have hder : HasDerivAt (fun t ↦ x * (t + u) - sw * (t + u) ^ 2 / 2) _ t :=
    (((hasDerivAt_id' _).add_const u).const_mul x).fun_sub (((((hasDerivAt_id' _).add_const u).fun_pow 2).const_mul sw).div_const 2)
  rw [hder.deriv]
  ring

end AttosecondStreakingSweepRatePulseDuration
